import Mathlib

/-!
# Two algebraic identities for the gap bound in the Kane–Mele model

In the Kane–Mele model of graphene, with wave vector k and bond vectors δⱼ at angles 2πj/3 (j = 0, 1, 2), define fₙ = Σⱼ exp[i(k·δⱼ + 2πnj/3)] for n = 0, ±1. Intrinsic spin–orbit coupling Δ gives the mass term m = Δ(|f₊|² − |f₋|²)/9. The theorems' only variable is u = |f₀|, the modulus of the nearest-neighbour structure factor, taken as a positive real number.

The relations |f₊|² + |f₋|² = 9 − u² and f₊f₋ = f₀² − 3f₀* (the star denotes complex conjugation) are taken as given. They yield 81m²/Δ² ≥ (9 − u²)² − 4u²(3 + u)². The theorems prove the two polynomial identities used to pass from this inequality to m² ≥ Δ²(1 − u²) for u ≤ 1, a step in bounding the central band gap from below.
-/

open Real

namespace TwoAlgebraicIdentitiesForTheGap

/-- For u > 0, the expression (9 − u²)² − 4u²(3 + u)², which serves as the lower bound on 81m²/Δ², factorizes as 3(3 + u)³(1 − u). -/
theorem mass_term_lower_bound_factorization (u : ℝ) (hu : 0 < u) :
    (9 - u ^ 2) ^ 2 - 4 * u ^ 2 * (3 + u) ^ 2 = 3 * (3 + u) ^ 3 * (1 - u) := by
  ring

/-- For u > 0, the factorized bound 3(3 + u)³(1 − u) minus the simpler expression 81(1 − u²) equals 3u²(9 + u)(1 − u). -/
theorem difference_of_mass_term_bounds_factorization (u : ℝ) (hu : 0 < u) :
    3 * (3 + u) ^ 3 * (1 - u) - 81 * (1 - u ^ 2) = 3 * u ^ 2 * (9 + u) * (1 - u) := by
  ring

end TwoAlgebraicIdentitiesForTheGap
